import Mathlib

/-!
# Power-law blinking with an exponential cutoff on the on times

An emitter switches between intensities 1 and 0. Durations are independent, with density tail t^(−1−α), 0 < α < 1; the on-time density is multiplied by e^(−kt) and renormalised. At Laplace variable s, the on- and off-time transforms are a = 1 − Aφ(s) and b = 1 − As^α, where φ(s) = (s + k)^α − k^α and the constant A tends to zero. For a window T, T times the mean intensity has transform w(s)/s², where w(p) = φ(p)/[φ(p) + s^α]. The mean cycle number has transform 1/{As[φ(s) + s^α]}.

In the theorems, al is α and ee is ε = (k/s)^α; for a weak cutoff, s·dw/dp ≈ α/(2 − ε)² at p = s. Dh is φ(s) + √s for α = 1/2. The variables ph and q are real stand-ins for a and b, which the spectrum takes at imaginary s.
-/

open Real

namespace PowerLawBlinkingWithAnExponential

/-- For α = 1/2 and positive s and k, the weight w(s) = (√(s + k) − √k)/Dh in the transform of the mean intensity equals 1/2 − (√(s + k) − √s)/(2√k). -/
theorem mean_intensity_weight_at_alpha_half (s k Dh : ℝ) (hs : 0 < s) (hk : 0 < k) (hne : Dh ≠ 0) (eDh : Dh = √(s + k) - √k + √s) :
    (√(s + k) - √k) / Dh = 1 / 2 - (√(s + k) - √s) / (2 * √k) := by
  subst eDh
  grind

/-- The expression α/(2 − ε)², the weak-cutoff form of s·dw/dp at p = s, has derivative α/4 with respect to ε at ε = 0. -/
theorem weight_slope_first_order_coefficient (al : ℝ) (hal : 0 < al) (hne : (2 - 0) ^ 2 ≠ 0) :
    deriv (fun ee ↦ al / (2 - ee) ^ 2) 0 = al / 4 := by
  have hder : HasDerivAt (fun ee ↦ al / (2 - ee) ^ 2) _ 0 :=
    (hasDerivAt_const _ al).fun_div (((hasDerivAt_id' _).const_sub 2).fun_pow 2) (by positivity)
  rw [hder.deriv]
  ring

/-- For positive real a and b with ab ≠ 1, the diagonal term 1 plus (−a + ab)/(1 − ab) and (−b + ab)/(1 − ab), the closed forms of the series following a switch to on and a switch to off, equals (1 − a)(1 − b)/(1 − ab). -/
theorem switch_phase_sums_factorise (ph q : ℝ) (hph : 0 < ph) (hq : 0 < q) (hne : 1 - ph * q ≠ 0) :
    1 + ((-ph) + ph * q) / (1 - ph * q) + ((-q) + ph * q) / (1 - ph * q) = (1 - ph) * (1 - q) / (1 - ph * q) := by
  field_simp
  ring

/-- For α = 1/2 and positive s and k, the ratio 2√s/Dh of the transform of the mean cycle number with the cutoff to that without it equals 1 + (√(s + k) − √s)/√k. -/
theorem cycle_number_transform_ratio_at_alpha_half (s k Dh : ℝ) (hs : 0 < s) (hk : 0 < k) (hne : Dh ≠ 0) (eDh : Dh = √(s + k) - √k + √s) :
    2 * √s / Dh = 1 + (√(s + k) - √s) / √k := by
  subst eDh
  grind

end PowerLawBlinkingWithAnExponential
